import Mathlib

/-!
# Stream function of the near-wall flow at a rotating disk

A metal disk is electropolished under a salt film while it rotates at angular speed ω in a Newtonian liquid of kinematic viscosity ν. The flow is steady, laminar and axisymmetric (von Kármán flow), with zero normal velocity at the film surface. Here r is the distance from the rotation axis and z is the distance from the film surface into the liquid. Near the surface, the radial velocity is approximately u = A·r·z and the axial velocity is approximately w = −A·z². The positive coefficient is A = a·ω^(3/2)·ν^(−1/2), where a ≈ 0.510 is the dimensionless wall shear. The stream function ψ = A·r²·z²/2 serves as a coordinate for the diffusion of dissolved metal ions across streamlines. The theorems check that it reproduces both near-wall velocities through u = (1/r)·∂ψ/∂z and w = −(1/r)·∂ψ/∂r.
-/

open Real

namespace StreamFunctionOfTheNearWall

/-- For positive A, r and z, the derivative of the stream function ψ = A·r²·z²/2 with respect to z at fixed r, divided by r, equals the near-wall radial velocity A·r·z. -/
theorem stream_function_gives_near_wall_radial_velocity (A r z : ℝ) (hA : 0 < A) (hr : 0 < r) (hz : 0 < z) :
    deriv (fun z ↦ A * r ^ 2 * z ^ 2 / 2) z / r = A * r * z := by
  have hder : HasDerivAt (fun z ↦ A * r ^ 2 * z ^ 2 / 2) _ z :=
    (((hasDerivAt_id' _).fun_pow 2).const_mul (A * r ^ 2)).div_const 2
  rw [hder.deriv]
  field_simp
  ring

/-- For positive A, r and z, minus the derivative of the stream function ψ = A·r²·z²/2 with respect to r at fixed z, divided by r, equals the near-wall axial velocity −A·z². -/
theorem stream_function_gives_near_wall_axial_velocity (A r z : ℝ) (hA : 0 < A) (hr : 0 < r) (hz : 0 < z) :
    (-deriv (fun r ↦ A * r ^ 2 * z ^ 2 / 2) r) / r = (-A) * z ^ 2 := by
  have hder : HasDerivAt (fun r ↦ A * r ^ 2 * z ^ 2 / 2) _ r :=
    ((((hasDerivAt_id' _).fun_pow 2).const_mul A).mul_const (z ^ 2)).div_const 2
  rw [hder.deriv]
  field_simp
  ring

end StreamFunctionOfTheNearWall
